import Mathlib

/-!
# Surface scattering and the resistivity of a metal film

A metal film fills the space between its surfaces at depths z = 0 and z = d and carries a current along the film in a weak, uniform field. The metal is degenerate, its electron energy depends only on the magnitude of the wave vector, and scattering inside the film has the bulk relaxation time. Each surface reflects a fraction p of the arriving electrons like a mirror and scatters the rest diffusely.

The drift fraction is the drift of a group of electrons divided by its bulk value. lam is the bulk mean free path, u is |v_z|/v_F, with v_z the velocity component across the film and v_F the Fermi speed, and A is the missing part of the drift fraction just after electrons leave a surface. q stands for exp(−d/(lam·u)), and 1 − s is the mean film conductivity divided by the bulk conductivity.
-/

open Real

namespace SurfaceScatteringAndTheResistivityOf

/-- For electrons moving away from the surface at z = 0, the drift fraction 1 − A·exp(−z/(lam·u)) satisfies the linearised Boltzmann equation. -/
theorem drift_fraction_leaving_surface_at_zero_solves_boltzmann (z u lam A : ℝ) (hz : 0 < z) (hu : 0 < u) (hlam : 0 < lam) (hA : 0 < A) :
    lam * u * deriv (fun z ↦ 1 - A * exp ((-z) / (lam * u))) z + 1 - A * exp ((-z) / (lam * u)) = 1 := by
  have hder : HasDerivAt (fun z ↦ 1 - A * exp ((-z) / (lam * u))) _ z :=
    (((hasDerivAt_id' _).fun_neg.div_const (lam * u)).exp.const_mul A).const_sub 1
  rw [hder.deriv]
  field_simp
  ring

/-- For electrons moving away from the surface at z = d, the drift fraction 1 − A·exp(−(d − z)/(lam·u)) satisfies the linearised Boltzmann equation. -/
theorem drift_fraction_leaving_surface_at_d_solves_boltzmann (z u lam d A : ℝ) (hz : 0 < z) (hu : 0 < u) (hlam : 0 < lam) (hd : 0 < d) (hA : 0 < A) :
    (-lam) * u * deriv (fun z ↦ 1 - A * exp ((-(d - z)) / (lam * u))) z + 1 - A * exp ((-(d - z)) / (lam * u)) = 1 := by
  have hder : HasDerivAt (fun z ↦ 1 - A * exp ((-(d - z)) / (lam * u))) _ z :=
    ((((hasDerivAt_id' _).const_sub d).fun_neg.div_const (lam * u)).exp.const_mul A).const_sub 1
  rw [hder.deriv]
  field_simp
  ring

/-- The factor (1 − q)/(1 − p·q), which enters the conductivity loss for each direction of motion, equals its value 1 at q = 0 minus the term (1 − p)·q/(1 − p·q). -/
theorem surface_factor_eq_one_sub_finite_thickness_term (p q : ℝ) (hp : 0 < p) (hq : 0 < q) (hne : 1 - p * q ≠ 0) :
    (1 - q) / (1 - p * q) = 1 - (1 - p) * q / (1 - p * q) := by
  grind

/-- The ratio of film to bulk resistivity, 1/(1 − s), equals the first-order expression 1 + s plus the remainder s²/(1 − s). -/
theorem resistivity_ratio_eq_first_order_add_remainder (s : ℝ) (hs : 0 < s) (hne : 1 - s ≠ 0) :
    1 / (1 - s) = 1 + s + s ^ 2 / (1 - s) := by
  field_simp
  ring

end SurfaceScatteringAndTheResistivityOf
